import Mathlib

/-!
# Bond counting in a finite block of the diamond structure

In a rigid diamond-structure crystal, each site has four nearest neighbours. Each bond between two occupied neighbouring sites contributes the energy −w, with w > 0, relative to separated atoms at rest; more distant pairs contribute nothing. A dangling bond joins an occupied site to an empty one, so N atoms with N_b bonds have 4N − 2N_b dangling bonds.

Consider a filled block of L × L × L primitive cells, where L is the number of cells along each primitive vector. With two atoms per cell, it holds N = 2L³ atoms. There is one bond inside each cell and one between cells adjacent along a primitive vector, giving N_b = L³ + 3L²(L − 1). The theorems take these counts as given and are algebraic identities in which L is treated as a positive real number.
-/

open Real

namespace BondCountingInAFiniteBlock

/-- For the block with N = 2L³ atoms and N_b = L³ + 3L²(L − 1) bonds, the number of dangling bonds 4N − 2N_b equals 6L². -/
theorem block_dangling_bond_count (L : ℝ) (hL : 0 < L) :
    4 * 2 * L ^ 3 - 2 * (L ^ 3 + 3 * L ^ 2 * (L - 1)) = 6 * L ^ 2 := by
  ring

/-- The energy −w·N_b of the block equals −2w for each of its 2L³ atoms plus w/2 for each of its 6L² dangling bonds. -/
theorem block_energy_eq_bulk_plus_dangling_bond_terms (w L : ℝ) (hw : 0 < w) (hL : 0 < L) :
    (-w) * (L ^ 3 + 3 * L ^ 2 * (L - 1)) = (-2) * w * 2 * L ^ 3 + w * 6 * L ^ 2 / 2 := by
  ring

/-- The number of bonds per atom in the block, N_b/N, equals 2 − 3/(2L). -/
theorem block_bonds_per_atom (L : ℝ) (hL : 0 < L) :
    (L ^ 3 + 3 * L ^ 2 * (L - 1)) / (2 * L ^ 3) = 2 - 3 / (2 * L) := by
  field_simp
  ring

end BondCountingInAFiniteBlock
